import Mathlib

/-!
# Lorentzian line shape of a predissociating level

A bound vibrational level of a diatomic molecule, at energy E_v, is coupled to the dissociation continuum of a second electronic state and predissociates. The width and shift caused by this coupling are assumed constant across the line. The profile is then the Lorentzian ρ(E) = (Γ/2π)/((E − E_r)² + Γ²/4), centred at E_r = E_v + Δ. Its weight in the window |E − E_v| ≤ w is p = [arctan(2(w − Δ)/Γ) + arctan(2(w + Δ)/Γ)]/π. The theorems take these two expressions as given.

In the theorems, gw is the width Γ > 0, y is the level shift Δ, and x is the half-width w > 0 of the window centred on the unshifted energy E_v. All three are energies. The derivative is taken with respect to x at fixed gw and y.
-/

open Real

namespace LorentzianLineShapeOfAPredissociating

/-- At a distance gw/2 from the line centre, the Lorentzian profile has half the value it has at the centre. -/
theorem lorentzian_at_half_width_is_half_central_value (gw : ℝ) (hgw : 0 < gw) (hne : 0 ^ 2 + gw ^ 2 / 4 ≠ 0) :
    gw / (2 * π) / ((gw / 2) ^ 2 + gw ^ 2 / 4) = gw / (2 * π) / (0 ^ 2 + gw ^ 2 / 4) / 2 := by
  ring

/-- The derivative of the arctangent expression for the weight p with respect to the window half-width x equals the sum of the Lorentzian's values at the two window edges, E_v + x and E_v − x. -/
theorem window_weight_deriv_eq_sum_of_lorentzian_at_edges (x gw y : ℝ) (hx : 0 < x) (hgw : 0 < gw) (hne : (x - y) ^ 2 + gw ^ 2 / 4 ≠ 0)
    (hne1 : (x + y) ^ 2 + gw ^ 2 / 4 ≠ 0) :
    deriv (fun x ↦ (arctan (2 * (x - y) / gw) + arctan (2 * (x + y) / gw)) / π) x = gw / (2 * π) / ((x - y) ^ 2 + gw ^ 2 / 4) + gw / (2 * π) / ((x + y) ^ 2 + gw ^ 2 / 4) := by
  have hder : HasDerivAt (fun x ↦ (arctan (2 * (x - y) / gw) + arctan (2 * (x + y) / gw)) / π) _ x :=
    (((((hasDerivAt_id' _).sub_const y).const_mul 2).div_const gw).arctan.fun_add ((((hasDerivAt_id' _).add_const y).const_mul 2).div_const gw).arctan).div_const π
  rw [hder.deriv]
  field_simp
  ring

end LorentzianLineShapeOfAPredissociating
